import Mathlib

/-!
# Algebra of the 1/S correction to the Swanson oscillator for a ferromagnetic mode

A ferromagnetic mode is one spin S with H = Z(S−S_z) + (Ax·S_x²+Ay·S_y²)/(2S), Zeeman energy Z and anisotropy energies Ax, Ay. Set ep = 1/(2S), Kk = (Ax+Ay)/2, gg = (Ax−Ay)/4. In Dyson–Maleev bosons (mm: eigenvalue of a†a), the normal-ordered quadratic part is, up to a constant, the Swanson oscillator w(a†a+½) + al·a² + be·a†², with w = we = Z+Kk(1−ep), al = ale = gg(1−ep), be = gg. A similarity transformation makes it a Hermitian oscillator with inverse mass u = w−al−be, spacing Om = √(w²−4·al·be) and lowering operator b, turning a into cb·b+cd·b† and a† into db·b+dd·b†. For auxiliary numbers s and t, Qg = (w·s·t−al·s²−be·t²)/Om. As ep → 0, w and Om tend to w0 and O0. In the first-order shift of level n by the quartic terms, the coefficient of (n+½)² is −ep·chis.
-/

open Real

namespace AlgebraOfTheSCorrectionTo

/-- The factor (1 − ep·mm)(1 − ep(mm+1)), which multiplies gg·a² in the boson Hamiltonian, equals (1 − ep) − 2ep(1 − ep)·mm + ep²·mm(mm−1). -/
theorem dyson_maleev_factor_expansion (ep mm : ℝ) (hep : 0 < ep) :
    (1 - ep * mm) * (1 - ep * (mm + 1)) = 1 - ep - 2 * ep * (1 - ep) * mm + ep ^ 2 * mm * (mm - 1) := by
  ring

/-- For the Swanson coefficients supplied by the spin, the inverse mass we − ale − gg equals Z + Ay − ep(Kk − gg). -/
theorem inverse_mass_in_spin_parameters (Z Ax Ay ep Kk gg ale we : ℝ) (hZ : 0 < Z) (hAx : 0 < Ax) (hAy : 0 < Ay) (hep : 0 < ep)
    (eKk : Kk = (Ax + Ay) / 2) (egg : gg = (Ax - Ay) / 4) (eale : ale = gg * (1 - ep))
    (ewe : we = Z + Kk * (1 - ep)) :
    we - ale - gg = Z + Ay - ep * (Kk - gg) := by
  subst ewe eale egg eKk
  ring

/-- In the transform of s·a† + t·a, the coefficient s·db + t·cb of b times the coefficient s·dd + t·cd of b† equals Qg = (w·s·t − al·s² − be·t²)/Om. Here w, al and be are positive, and Om and √(u·Om) are nonzero. -/
theorem product_of_ladder_coefficients (s t w al be Om Qg u cb cd db dd : ℝ) (hw : 0 < w) (hal : 0 < al) (hbe : 0 < be)
    (hne : Om ≠ 0) (hne1 : 2 * √(u * Om) ≠ 0) (eOm : Om = √(w ^ 2 - 4 * al * be))
    (eQg : Qg = (w * s * t - al * s ^ 2 - be * t ^ 2) / Om) (eu : u = w - al - be)
    (ecb : cb = (w - 2 * be + Om) / (2 * √(u * Om)))
    (ecd : cd = (w - 2 * be - Om) / (2 * √(u * Om)))
    (edb : db = (w - 2 * al - Om) / (2 * √(u * Om)))
    (edd : dd = (w - 2 * al + Om) / (2 * √(u * Om))) :
    (s * db + t * cb) * (s * dd + t * cd) = Qg := by
  subst edd edb ecd ecb eu eQg eOm
  grind

/-- With w0 = Z + Kk and nonzero O0 = √(w0² − 4gg²), the expression [Kk(w0² + 2gg²) − 6gg²·w0]/O0² equals the anharmonicity coefficient chis = Kk − 6gg²·Z/O0². -/
theorem anharmonicity_coefficient_two_forms (Z Ax Ay Kk gg w0 O0 chis : ℝ) (hZ : 0 < Z) (hAx : 0 < Ax) (hAy : 0 < Ay)
    (hne : O0 ^ 2 ≠ 0) (eKk : Kk = (Ax + Ay) / 2) (egg : gg = (Ax - Ay) / 4)
    (ew0 : w0 = Z + Kk) (eO0 : O0 = √(w0 ^ 2 - 4 * gg ^ 2))
    (echis : chis = Kk - 6 * gg ^ 2 * Z / O0 ^ 2) :
    (Kk * (w0 ^ 2 + 2 * gg ^ 2) - 6 * gg ^ 2 * w0) / O0 ^ 2 = chis := by
  subst echis eO0 ew0 egg eKk
  grind

/-- For Ay = 0 and positive Z and Ax, as in a platelet with its normal along x and the field in its plane, the anharmonicity coefficient Kk − 6gg²·Z/O0² equals Ax(4Z + Ax)/(8(Z + Ax)). -/
theorem anharmonicity_coefficient_for_platelet (Z Ax : ℝ) (hZ : 0 < Z) (hAx : 0 < Ax)
    (hne : (√((Z + (Ax + 0) / 2) ^ 2 - 4 * ((Ax - 0) / 4) ^ 2)) ^ 2 ≠ 0) :
    (Ax + 0) / 2 - 6 * ((Ax - 0) / 4) ^ 2 * Z / (√((Z + (Ax + 0) / 2) ^ 2 - 4 * ((Ax - 0) / 4) ^ 2)) ^ 2 = Ax * (4 * Z + Ax) / (8 * (Z + Ax)) := by
  grind

end AlgebraOfTheSCorrectionTo
